import Mathlib

/-!
# Vacancy-wind factor for interdiffusion in a binary alloy

Two species A and B, for example Ti and Mo, interdiffuse in a random alloy by dilute single vacancies at local equilibrium. Temperature and the number of atoms per volume are uniform, there is no stress, and the Manning relations hold.

x is the atomic fraction of A and 1 − x that of B; p and q are the tracer diffusion coefficients of A and B. Dm is the mean tracer coefficient x p + (1 − x) q, and x q + (1 − x) p is the Darken factor. f is the tracer correlation factor of the lattice, and M0s = 2f/(1 − f). The interdiffusion coefficient is the Darken factor times the thermodynamic factor times the vacancy-wind factor Ssym. The quantity x(1 − x)(p − q)²/(p q) is called us or u.
-/

open Real

namespace VacancyWindFactorForInterdiffusionIn

/-- The product of the Darken factor and the mean tracer coefficient equals x(1 − x)(p − q)² + p q. -/
theorem darken_factor_mul_mean_tracer_coefficient (x p q Dm : ℝ) (hx : 0 < x) (hp : 0 < p) (hq : 0 < q) (eDm : Dm = x * p + (1 - x) * q) :
    (x * q + (1 - x) * p) * Dm = x * (1 - x) * (p - q) ^ 2 + p * q := by
  subst eDm
  ring

/-- The vacancy-wind factor, given in terms of the atomic fractions, the tracer coefficients and M0s, can be written with us and the correlation factor f alone. -/
theorem wind_factor_eq_function_of_us (x p q f Dm M0s Ssym us : ℝ) (hx : 0 < x) (hp : 0 < p) (hq : 0 < q) (hf : 0 < f)
    (hne : 1 - f ≠ 0) (hne1 : M0s * (x * q + (1 - x) * p) * Dm ≠ 0) (hne2 : 1 + us ≠ 0)
    (eDm : Dm = x * p + (1 - x) * q) (eM0s : M0s = 2 * f / (1 - f))
    (eSsym : Ssym = 1 + 2 * x * (1 - x) * (p - q) ^ 2 / (M0s * (x * q + (1 - x) * p) * Dm))
    (eus : us = x * (1 - x) * (p - q) ^ 2 / (p * q)) :
    Ssym = 1 + (1 - f) / f * us / (1 + us) := by
  subst eus eSsym eM0s eDm
  field_simp
  ring

/-- The expression for the vacancy-wind factor in u and f equals the single fraction (1 + u/f)/(1 + u). -/
theorem wind_factor_eq_single_fraction (f u : ℝ) (hf : 0 < f) (hu : 0 < u) :
    1 + (1 - f) / f * u / (1 + u) = (1 + u / f) / (1 + u) := by
  field_simp
  ring

/-- At fixed correlation factor f, the derivative of the vacancy-wind factor with respect to u is (1 − f)/(f (1 + u)²). -/
theorem deriv_wind_factor_wrt_u (f u : ℝ) (hf : 0 < f) (hu : 0 < u) :
    deriv (fun u ↦ (1 + u / f) / (1 + u)) u = (1 - f) / (f * (1 + u) ^ 2) := by
  have hder : HasDerivAt (fun u ↦ (1 + u / f) / (1 + u)) _ u :=
    (((hasDerivAt_id' _).div_const f).const_add 1).fun_div ((hasDerivAt_id' _).const_add 1) (by positivity)
  rw [hder.deriv]
  field_simp
  ring

end VacancyWindFactorForInterdiffusionIn
